import Mathlib

/-!
# Darken equations for a Au–Ni diffusion couple

Gold and nickel interdiffuse in one dimension in a single-phase solid solution with constant total atomic concentration Ctot. Inert markers from the contact plane have moved by kk·√tau after annealing time tau, with kk constant. The position z, in units of a fixed length, increases towards the Ni side. The Ni fraction is given the example profile n = 1/(1 + exp(−z)), and the Au fraction is 1 − n. The intrinsic diffusion coefficients are given the example forms DAn = q·(1 + n²) for Au and DBn = p·exp(−2n) for Ni, with positive constants p and q. JA = −Ctot·DAn·d(1 − n)/dz and JB = −Ctot·DBn·dn/dz are the Au and Ni fluxes relative to the lattice. The lattice velocity in the laboratory frame is vlat = (DBn − DAn)·dn/dz, and the interdiffusion coefficient is Dmix = (1 − n)·DBn + n·DAn.
-/

open Real

namespace DarkenEquationsForAAuNi

/-- The time derivative of the marker displacement kk·√tau equals the displacement divided by twice the annealing time. -/
theorem marker_velocity_eq_displacement_div_twice_time (kk tau : ℝ) (hkk : 0 < kk) (htau : 0 < tau) :
    deriv (fun tau ↦ kk * √tau) tau = kk * √tau / (2 * tau) := by
  have hder : HasDerivAt (fun tau ↦ kk * √tau) _ tau :=
    ((hasDerivAt_id' _).sqrt (by positivity)).const_mul kk
  rw [hder.deriv]
  grind

/-- For the example profile and coefficients, minus the sum of the Au and Ni fluxes relative to the lattice, divided by the total concentration, equals the lattice velocity vlat. -/
theorem neg_total_lattice_flux_div_concentration_eq_lattice_velocity (Ctot p q z n DAn JA DBn JB vlat : ℝ) (hCtot : 0 < Ctot) (hp : 0 < p) (hq : 0 < q)
    (en : n = 1 / (1 + exp (-z))) (eDAn : DAn = q * (1 + n ^ 2))
    (eJA : JA = (-Ctot) * DAn * deriv (fun z ↦ 1 - 1 / (1 + exp (-z))) z)
    (eDBn : DBn = p * exp ((-2) * n))
    (eJB : JB = (-Ctot) * DBn * deriv (fun z ↦ 1 / (1 + exp (-z))) z)
    (evlat : vlat = (DBn - DAn) * deriv (fun z ↦ 1 / (1 + exp (-z))) z) :
    (-(JA + JB)) / Ctot = vlat := by
  subst evlat eJB eDBn eJA eDAn en
  have hder1 : HasDerivAt (fun z ↦ 1 - 1 / (1 + exp (-z))) _ z :=
    ((hasDerivAt_const _ 1).fun_div ((hasDerivAt_id' _).fun_neg.exp.const_add 1) (by positivity)).const_sub 1
  have hder2 : HasDerivAt (fun z ↦ 1 / (1 + exp (-z))) _ z :=
    (hasDerivAt_const _ 1).fun_div ((hasDerivAt_id' _).fun_neg.exp.const_add 1) (by positivity)
  rw [hder1.deriv, hder2.deriv]
  field_simp
  ring

/-- For the example profile and coefficients, the Ni flux relative to the lattice plus the Ni carried by the moving lattice equals −Ctot·Dmix times the gradient of the Ni fraction. -/
theorem nickel_laboratory_flux_eq_fick_with_interdiffusion_coefficient (Ctot p q z n DAn DBn Dmix JB vlat : ℝ) (hCtot : 0 < Ctot) (hp : 0 < p) (hq : 0 < q)
    (en : n = 1 / (1 + exp (-z))) (eDAn : DAn = q * (1 + n ^ 2))
    (eDBn : DBn = p * exp ((-2) * n)) (eDmix : Dmix = (1 - n) * DBn + n * DAn)
    (eJB : JB = (-Ctot) * DBn * deriv (fun z ↦ 1 / (1 + exp (-z))) z)
    (evlat : vlat = (DBn - DAn) * deriv (fun z ↦ 1 / (1 + exp (-z))) z) :
    JB + Ctot * n * vlat = (-Ctot) * Dmix * deriv (fun z ↦ 1 / (1 + exp (-z))) z := by
  subst evlat eJB eDmix eDBn eDAn en
  have hder : HasDerivAt (fun z ↦ 1 / (1 + exp (-z))) _ z :=
    (hasDerivAt_const _ 1).fun_div ((hasDerivAt_id' _).fun_neg.exp.const_add 1) (by positivity)
  rw [hder.deriv]
  ring

/-- For the example profile and coefficients, the Au flux relative to the lattice plus the Au carried by the moving lattice equals −Ctot·Dmix times the gradient of the Au fraction. -/
theorem gold_laboratory_flux_eq_fick_with_interdiffusion_coefficient (Ctot p q z n DAn DBn Dmix JA vlat : ℝ) (hCtot : 0 < Ctot) (hp : 0 < p) (hq : 0 < q)
    (en : n = 1 / (1 + exp (-z))) (eDAn : DAn = q * (1 + n ^ 2))
    (eDBn : DBn = p * exp ((-2) * n)) (eDmix : Dmix = (1 - n) * DBn + n * DAn)
    (eJA : JA = (-Ctot) * DAn * deriv (fun z ↦ 1 - 1 / (1 + exp (-z))) z)
    (evlat : vlat = (DBn - DAn) * deriv (fun z ↦ 1 / (1 + exp (-z))) z) :
    JA + Ctot * (1 - n) * vlat = (-Ctot) * Dmix * deriv (fun z ↦ 1 - 1 / (1 + exp (-z))) z := by
  subst evlat eJA eDmix eDBn eDAn en
  have hder1 : HasDerivAt (fun z ↦ 1 - 1 / (1 + exp (-z))) _ z :=
    ((hasDerivAt_const _ 1).fun_div ((hasDerivAt_id' _).fun_neg.exp.const_add 1) (by positivity)).const_sub 1
  have hder2 : HasDerivAt (fun z ↦ 1 / (1 + exp (-z))) _ z :=
    (hasDerivAt_const _ 1).fun_div ((hasDerivAt_id' _).fun_neg.exp.const_add 1) (by positivity)
  rw [hder1.deriv, hder2.deriv]
  ring

end DarkenEquationsForAAuNi
